import Mathlib

/-!
# Leakage self-heating of a reverse-biased Schottky diode

A Schottky diode at constant reverse voltage heats itself through its leakage current, carried entirely by thermionic emission over an effective barrier of energy p. At uniform absolute junction temperature T it dissipates the power P = G·T²·exp(−p/(b·T)). Here b is Boltzmann's constant, and G is the temperature-independent product of voltage magnitude, contact area and Richardson constant. The barrier is constant in temperature, except in the power Pd, where p is replaced by p − a·T: there p is the barrier extrapolated to zero temperature and a its decrease per unit temperature.

Leakage is the only heat source, and heat flows through a constant thermal resistance to the ambient at absolute temperature A. The resistance that makes a temperature T > A steady is (T − A)/P. That steady state is stable when the quadratic Q = b·T² + (p − 2·b·A)·T − p·A is negative.
-/

open Real

namespace LeakageSelfHeatingOfAReverse

/-- For a constant barrier, the relative growth of the leakage power per unit temperature, (dP/dT)/P, equals (p + 2·b·T)/(b·T²), which does not contain the prefactor G. -/
theorem relative_slope_of_leakage_power (T p b G P : ℝ) (hT : 0 < T) (hp : 0 < p) (hb : 0 < b) (hG : 0 < G)
    (eP : P = G * T ^ 2 * exp ((-p) / (b * T))) :
    deriv (fun T ↦ G * T ^ 2 * exp ((-p) / (b * T))) T / P = (p + 2 * b * T) / (b * T ^ 2) := by
  subst eP
  have hder : HasDerivAt (fun T ↦ G * T ^ 2 * exp ((-p) / (b * T))) _ T :=
    (((hasDerivAt_id' _).fun_pow 2).const_mul G).fun_mul ((hasDerivAt_const _ (-p)).fun_div ((hasDerivAt_id' _).const_mul b) (by positivity)).exp
  rw [hder.deriv]
  field_simp
  ring

/-- For a barrier p − a·T that falls linearly with temperature, the relative growth of the leakage power, (dPd/dT)/Pd, equals (p + 2·b·T)/(b·T²), independent of the drift coefficient a. -/
theorem relative_slope_of_leakage_power_with_linear_barrier_drift (T p b G a Pd : ℝ) (hT : 0 < T) (hp : 0 < p) (hb : 0 < b) (hG : 0 < G) (ha : 0 < a)
    (ePd : Pd = G * T ^ 2 * exp ((-(p - a * T)) / (b * T))) :
    deriv (fun T ↦ G * T ^ 2 * exp ((-(p - a * T)) / (b * T))) T / Pd = (p + 2 * b * T) / (b * T ^ 2) := by
  subst ePd
  have hder : HasDerivAt (fun T ↦ G * T ^ 2 * exp ((-(p - a * T)) / (b * T))) _ T :=
    (((hasDerivAt_id' _).fun_pow 2).const_mul G).fun_mul ((((hasDerivAt_id' _).const_mul a).const_sub p).fun_neg.fun_div ((hasDerivAt_id' _).const_mul b) (by positivity)).exp
  rw [hder.deriv]
  field_simp
  ring

/-- The discriminant of Q as a quadratic in T, (p − 2·b·A)² + 4·b·p·A, equals p² + 4·b²·A². -/
theorem discriminant_of_stability_quadratic (A p b : ℝ) (hA : 0 < A) (hp : 0 < p) (hb : 0 < b) :
    (p - 2 * b * A) ^ 2 + 4 * b * p * A = p ^ 2 + 4 * b ^ 2 * A ^ 2 := by
  ring

/-- The derivative of the steady-state thermal resistance (T − A)/P with respect to the junction temperature T equals −Q/(b·T²·P). -/
theorem slope_of_steady_state_thermal_resistance (T A p b G P Q : ℝ) (hT : 0 < T) (hA : 0 < A) (hp : 0 < p) (hb : 0 < b) (hG : 0 < G)
    (eP : P = G * T ^ 2 * exp ((-p) / (b * T)))
    (eQ : Q = b * T ^ 2 + (p - 2 * b * A) * T - p * A) :
    deriv (fun T ↦ (T - A) / (G * T ^ 2 * exp ((-p) / (b * T)))) T = (-Q) / (b * T ^ 2 * P) := by
  subst eQ eP
  have hder : HasDerivAt (fun T ↦ (T - A) / (G * T ^ 2 * exp ((-p) / (b * T)))) _ T :=
    ((hasDerivAt_id' _).sub_const A).fun_div ((((hasDerivAt_id' _).fun_pow 2).const_mul G).fun_mul ((hasDerivAt_const _ (-p)).fun_div ((hasDerivAt_id' _).const_mul b) (by positivity)).exp) (by positivity)
  rw [hder.deriv]
  field_simp
  ring

end LeakageSelfHeatingOfAReverse
